import Mathlib

/-!
# Space-charge flow in a planar ion gap and the Child–Langmuir limit

Ions of one species (mass M, charge Q) leave an emitter at rest and cross a planar gap of width ds and voltage Vs in steady, collisionless, nonrelativistic flow with current density J. Here ep is the vacuum permittivity, uu = √(2Q·Vs/M) the exit speed and U the potential drop from the emitter; y, E0 and Ed are the local, emitter and extractor fields. Poisson's equation reads d²U/dx² = Kc/(4√U), with x the distance from the emitter and Kc = (4J/ep)·√(M/(2Q)). Its first integral is y² = E0² + Kc·√U. By Gauss's law, an ion's acceleration at time t after emission is a + b·t, with a = Q·E0/M and b = Q·J/(ep·M). The transit time is τ, and sg = uu·τ/ds is its dimensionless form. The Child–Langmuir current density is J_CL = 4·ep·Vs·uu/(9·ds²).
-/

open Real

namespace SpaceChargeFlowInAPlanar

/-- Half the derivative of the squared field E0² + Kc·√U with respect to the potential drop U equals Kc/(4√U), the right side of Poisson's equation. -/
theorem half_derivative_of_squared_field_eq_poisson_term (U Kc E0 : ℝ) (hU : 0 < U) (hKc : 0 < Kc) (hE0 : 0 < E0) :
    deriv (fun U ↦ E0 ^ 2 + Kc * √U) U / 2 = Kc / (4 * √U) := by
  have hder : HasDerivAt (fun U ↦ E0 ^ 2 + Kc * √U) _ U :=
    (((hasDerivAt_id' _).sqrt (by positivity)).const_mul Kc).const_add (E0 ^ 2)
  rw [hder.deriv]
  ring

/-- With the potential drop written in terms of the local field as U = (y² − E0²)²/Kc², the distance per unit field, dx/dy = (dU/dy)/y, equals 4(y² − E0²)/Kc². -/
theorem distance_per_unit_field (Kc E0 y : ℝ) (hKc : 0 < Kc) (hE0 : 0 < E0) (hy : 0 < y) :
    deriv (fun y ↦ (y ^ 2 - E0 ^ 2) ^ 2 / Kc ^ 2) y / y = 4 * (y ^ 2 - E0 ^ 2) / Kc ^ 2 := by
  have hder : HasDerivAt (fun y ↦ (y ^ 2 - E0 ^ 2) ^ 2 / Kc ^ 2) _ y :=
    ((((hasDerivAt_id' _).fun_pow 2).sub_const (E0 ^ 2)).fun_pow 2).div_const (Kc ^ 2)
  rw [hder.deriv]
  field_simp
  ring

/-- For distinct positive electrode fields, substituting Kc = (Ed² − E0²)/√Vs into the gap width 4(Ed − E0)²(Ed + 2E0)/(3Kc²) gives (4Vs/3)·(Ed + 2E0)/(Ed + E0)². -/
theorem gap_width_in_terms_of_electrode_fields (Vs E0 Ed : ℝ) (hVs : 0 < Vs) (hE0 : 0 < E0) (hEd : 0 < Ed)
    (hne : 3 * ((Ed ^ 2 - E0 ^ 2) / √Vs) ^ 2 ≠ 0) :
    4 * (Ed - E0) ^ 2 * (Ed + 2 * E0) / (3 * ((Ed ^ 2 - E0 ^ 2) / √Vs) ^ 2) = 4 * Vs / 3 * (Ed + 2 * E0) / (Ed + E0) ^ 2 := by
  grind

/-- With M/Q = 2Vs/uu², τ = sg·ds/uu and the value b = 6(uu·τ − 2ds)/τ³ set by the conditions at the extractor, the current density ep·(M/Q)·b equals (12·ep·Vs·uu/ds²)·(sg − 2)/sg³. -/
theorem current_density_in_terms_of_transit_time (Vs ds ep uu sg : ℝ) (hVs : 0 < Vs) (hds : 0 < ds) (hep : 0 < ep) (huu : 0 < uu)
    (hsg : 0 < sg) :
    ep * 2 * Vs / uu ^ 2 * (6 * (uu * (sg * ds / uu) - 2 * ds) / (sg * ds / uu) ^ 3) = 12 * ep * Vs * uu / ds ^ 2 * (sg - 2) / sg ^ 3 := by
  field_simp
  ring

/-- With M/Q = 2Vs/uu², τ = sg·ds/uu and the value a = 2(3ds − uu·τ)/τ² set by the conditions at the extractor, the emitter field (M/Q)·a equals (4Vs/ds)·(3 − sg)/sg². -/
theorem emitter_field_in_terms_of_transit_time (Vs ds uu sg : ℝ) (hVs : 0 < Vs) (hds : 0 < ds) (huu : 0 < uu) (hsg : 0 < sg) :
    2 * Vs / uu ^ 2 * (2 * (3 * ds - uu * (sg * ds / uu)) / (sg * ds / uu) ^ 2) = 4 * Vs / ds * (3 - sg) / sg ^ 2 := by
  field_simp
  ring

/-- With E0, J and τ expressed through sg, the extractor field E0 + J·τ/ep given by Gauss's law equals (4Vs/ds)·(2sg − 3)/sg². -/
theorem extractor_field_in_terms_of_transit_time (Vs ds uu sg : ℝ) (hVs : 0 < Vs) (hds : 0 < ds) (huu : 0 < uu) (hsg : 0 < sg) :
    4 * Vs / ds * (3 - sg) / sg ^ 2 + 12 * Vs * uu / ds ^ 2 * (sg - 2) / sg ^ 3 * sg * ds / uu = 4 * Vs / ds * (2 * sg - 3) / sg ^ 2 := by
  field_simp
  ring

/-- For sg > 0, the factor (sg − 2)/sg³ in the current density has the derivative 2(3 − sg)/sg⁴ with respect to sg. -/
theorem derivative_of_current_factor (sg : ℝ) (hsg : 0 < sg) :
    deriv (fun sg ↦ (sg - 2) / sg ^ 3) sg = 2 * (3 - sg) / sg ^ 4 := by
  have hder : HasDerivAt (fun sg ↦ (sg - 2) / sg ^ 3) _ sg :=
    ((hasDerivAt_id' _).sub_const 2).fun_div ((hasDerivAt_id' _).fun_pow 3) (by positivity)
  rw [hder.deriv]
  field_simp
  ring

/-- For sg > 0, the difference between 1/27, which corresponds to J_CL, and the current factor (sg − 2)/sg³ equals (sg − 3)²(sg + 6)/(27sg³). -/
theorem current_factor_deficit_factorisation (sg : ℝ) (hsg : 0 < sg) :
    1 / 27 - (sg - 2) / sg ^ 3 = (sg - 3) ^ 2 * (sg + 6) / (27 * sg ^ 3) := by
  field_simp
  ring

/-- In units of Vs/ds, the extractor field 4(2sg − 3)/sg² and the emitter field 4(3 − sg)/sg² add up to 4/sg. -/
theorem sum_of_electrode_fields (sg : ℝ) (hsg : 0 < sg) :
    4 * (2 * sg - 3) / sg ^ 2 + 4 * (3 - sg) / sg ^ 2 = 4 / sg := by
  field_simp
  ring

/-- In units of Vs/ds, the extractor field plus twice the emitter field equals 12/sg². -/
theorem extractor_field_plus_twice_emitter_field (sg : ℝ) (hsg : 0 < sg) :
    4 * (2 * sg - 3) / sg ^ 2 + 8 * (3 - sg) / sg ^ 2 = 12 / sg ^ 2 := by
  ring

/-- In units of Vs/ds, the extractor field minus the emitter field equals 12(sg − 2)/sg². -/
theorem difference_of_electrode_fields (sg : ℝ) (hsg : 0 < sg) :
    4 * (2 * sg - 3) / sg ^ 2 - 4 * (3 - sg) / sg ^ 2 = 12 * (sg - 2) / sg ^ 2 := by
  ring

/-- In units of (Vs/ds)², the squared extractor field minus the squared emitter field equals 16/9 times 27(sg − 2)/sg³, the expression for J/J_CL. -/
theorem difference_of_squared_fields_eq_scaled_current_ratio (sg : ℝ) (hsg : 0 < sg) :
    (4 * (2 * sg - 3) / sg ^ 2) ^ 2 - (4 * (3 - sg) / sg ^ 2) ^ 2 = 16 / 9 * 27 * (sg - 2) / sg ^ 3 := by
  field_simp
  ring

end SpaceChargeFlowInAPlanar
